import Mathlib

/-!
# Depletion electrostatics of concave and planar transistor channels

A cylindrical gate is surrounded by uncharged oxide and, beyond radius r₀, by p-type silicon with uniform acceptor density N_A. The potential is radial, mobile charge is neglected in the depletion layer, and potential and field vanish at its edge. With elementary charge q and permittivities ε_si and ε_ox, kk = qN_A/ε_si and ke = ε_si/ε_ox. The radial coordinate is rr, the depletion-edge radius is rb, and LL = ln(rb/r₀).

Let ψ_s be the band bending, φ_t the thermal voltage and B = kk·r₀²/2. The correction δ = φ_t(dQ/dψ_s)/Q, with Q the depletion charge, enters the drain-current swing for a thin electron layer. The model gives φ_t/(δB) = LL(exp(2LL) − 1) and ψ_s/B = LL·exp(2LL) − (exp(2LL) − 1)/2.

For a planar channel, ta is the oxide thickness and wa the depletion thickness; the band bending is kk·wa²/2 and the oxide voltage is ke·kk·wa·ta.
-/

open Real

namespace DepletionElectrostaticsOfConcaveAndPlanar

/-- Minus the derivative of the depletion potential (kk/2)[rb² ln(rb/rr) − (rb² − rr²)/2] with respect to the radius rr is the radial field kk(rb² − rr²)/(2rr). -/
theorem radial_field_of_cylindrical_depletion_potential (rr rb kk : ℝ) (hrr : 0 < rr) (hrb : 0 < rb) (hkk : 0 < kk) :
    -deriv (fun rr ↦ kk / 2 * (rb ^ 2 * log (rb / rr) - (rb ^ 2 - rr ^ 2) / 2)) rr = kk * (rb ^ 2 - rr ^ 2) / (2 * rr) := by
  have hder : HasDerivAt (fun rr ↦ kk / 2 * (rb ^ 2 * log (rb / rr) - (rb ^ 2 - rr ^ 2) / 2)) _ rr :=
    (((((hasDerivAt_const _ rb).fun_div (hasDerivAt_id' _) (by positivity)).log (by positivity)).const_mul (rb ^ 2)).fun_sub ((((hasDerivAt_id' _).fun_pow 2).const_sub (rb ^ 2)).div_const 2)).const_mul (kk / 2)
  rw [hder.deriv]
  field_simp
  ring

/-- The expression for φ_t/(δB) minus the expression for ψ_s/B equals (exp(2LL) − 1 − 2LL)/2. -/
theorem thermal_voltage_over_delta_minus_band_bending (LL : ℝ) (hLL : 0 < LL) :
    LL * (exp (2 * LL) - 1) - (LL * exp (2 * LL) - (exp (2 * LL) - 1) / 2) = (exp (2 * LL) - 1 - 2 * LL) / 2 := by
  ring

/-- For a planar channel, the derivative of the gate voltage above flat band (band bending plus oxide voltage) divided by the derivative of the band bending, both with respect to the depletion thickness wa, equals 1 + ke·ta/wa. This ratio is the body factor. -/
theorem planar_body_factor (kk ke ta wa : ℝ) (hkk : 0 < kk) (hke : 0 < ke) (hta : 0 < ta) (hwa : 0 < wa)
    (hne : deriv (fun wa ↦ kk * wa ^ 2 / 2) wa ≠ 0) :
    deriv (fun wa ↦ kk * wa ^ 2 / 2 + ke * kk * wa * ta) wa / deriv (fun wa ↦ kk * wa ^ 2 / 2) wa = 1 + ke * ta / wa := by
  have hder1 : HasDerivAt (fun wa ↦ kk * wa ^ 2 / 2 + ke * kk * wa * ta) _ wa :=
    ((((hasDerivAt_id' _).fun_pow 2).const_mul kk).div_const 2).fun_add (((hasDerivAt_id' _).const_mul (ke * kk)).mul_const ta)
  have hder2 : HasDerivAt (fun wa ↦ kk * wa ^ 2 / 2) _ wa :=
    (((hasDerivAt_id' _).fun_pow 2).const_mul kk).div_const 2
  rw [hder1.deriv, hder2.deriv]
  field_simp
  ring

end DepletionElectrostaticsOfConcaveAndPlanar
